import Mathlib

/-!
# Energy ratios for tin ions slowed in deuterium gas

A tin ion moves through deuterium gas and loses energy in successive elastic collisions, each with a single molecule that is at rest and has no internal excitation. The symbol u is the mass of the gas molecule divided by the mass of the ion. The symbol w is the cosine of the scattering angle in the centre-of-mass frame, and fr is the ion's kinetic energy after one collision divided by its kinetic energy before it. In a simplified model of isotropic scattering, this cosine takes only the values 1/√3 and −1/√3, with equal probability. The symbol qs is the ion's energy ratio over a pair of collisions, one with each value, written as a single fraction in u.
-/

open Real

namespace EnergyRatiosForTinIonsSlowed

/-- The fraction of its energy that the ion keeps in one collision and the fraction carried off by the recoiling molecule, 2u(1 − w)/(1 + u)², add up to 1. -/
theorem ion_and_recoil_energy_fractions_sum_to_one (u w fr : ℝ) (hu : 0 < u) (efr : fr = (1 + u ^ 2 + 2 * u * w) / (1 + u) ^ 2) :
    fr + 2 * u * (1 - w) / (1 + u) ^ 2 = 1 := by
  subst efr
  field_simp
  ring

/-- The energy ratios of two collisions, one with scattering cosine 1/√3 and one with −1/√3, multiply to (1 + 2u²/3 + u⁴)/(1 + u)⁴. -/
theorem two_cone_pair_energy_ratio (u qs : ℝ) (hu : 0 < u) (eqs : qs = (1 + 2 * u ^ 2 / 3 + u ^ 4) / (1 + u) ^ 4) :
    (1 + u ^ 2 + 2 * u * (1 / √3)) / (1 + u) ^ 2 * ((1 + u ^ 2 + 2 * u * ((-1) / √3)) / (1 + u) ^ 2) = qs := by
  subst eqs
  grind

end EnergyRatiosForTinIonsSlowed
